import Mathlib

/-!
# Stretch–bend Fermi coupling in a linear XY₂ molecule: kinetic energy and mass identities

A linear molecule Y–X–Y has point masses mXs (X) and mYs (each Y), total mass Msum = mXs + 2·mYs and reduced mass mus = 2·mYs·mXs/Msum; its centre of mass is at rest. With equilibrium bond length r, the Y–Y distance is 2(r + x); X is displaced from the Y–Y midpoint by s axially and d transversely. vx, vs are the time derivatives of x, s; vd is the transverse speed of X relative to that midpoint. w1 and w2 are the harmonic angular frequencies of symmetric stretch and bend. For a potential quadratic in bond lengths and angle, the coefficient of x·d² is C = (mYs·w1² − mus·w2²)/r. It fixes the Fermi matrix element between stretching fundamental and bending overtone; in curvilinear coordinates C′ = ((2·mYs − mus)·w1·w2 + mus·w2²)/r takes its place. Both expressions are taken as given.
-/

open Real

namespace StretchBendFermiCouplingInA

/-- The kinetic energies of the three nuclei in the molecule-fixed centre-of-mass frame add up to mYs·vx² + mus·(vs² + vd²)/2, with no cross terms between the velocities. -/
theorem kinetic_energy_diagonal_in_rectilinear_coordinates (mYs mXs vx vs vd Msum mus : ℝ) (hmYs : 0 < mYs) (hmXs : 0 < mXs)
    (eMsum : Msum = mXs + 2 * mYs) (emus : mus = 2 * mYs * mXs / Msum) :
    mYs * ((vx + mXs * vs / Msum) ^ 2 + (vx - mXs * vs / Msum) ^ 2 + 2 * (mXs * vd / Msum) ^ 2) / 2 + mXs * (2 * mYs / Msum) ^ 2 * (vs ^ 2 + vd ^ 2) / 2 = mYs * vx ^ 2 + mus * (vs ^ 2 + vd ^ 2) / 2 := by
  subst emus eMsum
  field_simp
  ring

/-- The combined mass of the two Y nuclei exceeds the reduced mass by 4·mYs²/Msum. -/
theorem twice_y_mass_minus_reduced_mass (mYs mXs Msum mus : ℝ) (hmYs : 0 < mYs) (hmXs : 0 < mXs) (eMsum : Msum = mXs + 2 * mYs)
    (emus : mus = 2 * mYs * mXs / Msum) :
    2 * mYs - mus = 4 * mYs ^ 2 / Msum := by
  subst emus eMsum
  field_simp
  ring

/-- The difference between the expressions for r·C and r·C′, the stretch–bend couplings in rectilinear and curvilinear coordinates, equals the detuning from resonance, w1 − 2·w2, times mYs·w1 + mus·w2. -/
theorem rectilinear_minus_curvilinear_coupling_factorises (mYs mXs w1 w2 Msum mus : ℝ) (hmYs : 0 < mYs) (hmXs : 0 < mXs) (hw1 : 0 < w1)
    (hw2 : 0 < w2) (eMsum : Msum = mXs + 2 * mYs) (emus : mus = 2 * mYs * mXs / Msum) :
    mYs * w1 ^ 2 - mus * w2 ^ 2 - ((2 * mYs - mus) * w1 * w2 + mus * w2 ^ 2) = (w1 - 2 * w2) * (mYs * w1 + mus * w2) := by
  subst emus eMsum
  ring

end StretchBendFermiCouplingInA
